import Mathlib

/-!
# Longitudinal motion of ions in a radio-frequency linac

An ion moves nonrelativistically along a linac, close to a synchronous ion of phase p. Its phase ph is that of the cosine-shaped field when it crosses a gap centre. Changes per cell are smoothed into derivatives in the path length s, and the synchronous speed is held constant.

For a small energy deviation u from the synchronous ion, du/ds = B(cos ph − cos p) and dph/ds = −A·u. Here B = qE₀T (charge, mean axial field amplitude, transit-time factor) and A = 2π/(mc²b³L), with ion mass m, free-space wavelength L of the field and synchronous speed b in units of c.

Without expansion in the energy deviation, now called a, the phase equation is dph/ds = (2π/(L·b))(1/√(1 + a/W) − 1), where W is the synchronous kinetic energy.
-/

open Real

namespace LongitudinalMotionOfIonsInA

/-- The function A·u²/2 + B(sin ph − ph·cos p) has zero rate of change along the path when energy deviation and phase follow the equations of motion for small energy deviations. -/
theorem longitudinal_invariant_constant_along_motion (A B ph u p : ℝ) (hA : 0 < A) (hB : 0 < B) :
    deriv (fun u ↦ A * u ^ 2 / 2 + B * (sin ph - ph * cos p)) u * B * (cos ph - cos p) + deriv (fun ph ↦ A * u ^ 2 / 2 + B * (sin ph - ph * cos p)) ph * ((-A) * u) = 0 := by
  have hder1 : HasDerivAt (fun u ↦ A * u ^ 2 / 2 + B * (sin ph - ph * cos p)) _ u :=
    ((((hasDerivAt_id' _).fun_pow 2).const_mul A).div_const 2).add_const (B * (sin ph - ph * cos p))
  have hder2 : HasDerivAt (fun ph ↦ A * u ^ 2 / 2 + B * (sin ph - ph * cos p)) _ ph :=
    (((hasDerivAt_id' _).sin.fun_sub ((hasDerivAt_id' _).mul_const (cos p))).const_mul B).const_add (A * u ^ 2 / 2)
  rw [hder1.deriv, hder2.deriv]
  ring

/-- For an ion with excess energy a, the derivative of (2πW/(L·b))(√(1 + a/W) − 1)² with respect to a is minus the phase change per path length in the unexpanded phase equation. -/
theorem deriv_unexpanded_kinetic_term_eq_neg_phase_rate (W L a b : ℝ) (hW : 0 < W) (hL : 0 < L) (ha : 0 < a) (hb : 0 < b) :
    deriv (fun a ↦ 2 * π * W / (L * b) * (√(1 + a / W) - 1) ^ 2) a = 2 * π / (L * b) * (1 - 1 / √(1 + a / W)) := by
  have hder : HasDerivAt (fun a ↦ 2 * π * W / (L * b) * (√(1 + a / W) - 1) ^ 2) _ a :=
    ((((((hasDerivAt_id' _).div_const W).const_add 1).sqrt (by positivity)).sub_const 1).fun_pow 2).const_mul (2 * π * W / (L * b))
  rw [hder.deriv]
  field_simp
  ring

end LongitudinalMotionOfIonsInA
